import Mathlib

/-!
# Minimum uncertainty of a fitted Gibbs energy: algebraic steps

The line R ln K = −ΔG/T = ΔS − ΔH/T, with constant standard enthalpy Hs = ΔH and entropy Ss = ΔS, is fitted by least squares to readings at exact temperatures between Ta and Tb. Errors are uncorrelated with zero mean. The weights are inverse variances, W is their sum, and ⟨·⟩ is the weighted mean.

Tv is the temperature T at which the line is evaluated; xa is one reading's reciprocal temperature x. In the first theorem th is any reference temperature; afterwards it is the decorrelation temperature 1/⟨x⟩, where the fitted ΔG and ΔH are uncorrelated. et is the weighted standard deviation of x divided by ⟨x⟩, so 1 + et² = th²⟨x²⟩. The variance of the fitted R ln K is taken as given: [1 + (1/Tv − 1/th)²/(et/th)²]/W. All temperatures, xa and et are positive.
-/

open Real

namespace MinimumUncertaintyOfAFittedGibbs

/-- For any reference temperature th, with ΔG(th) = Hs − th·Ss, the expression −ΔG(th)/th + Hs·(1/th − 1/Tv) equals Ss − Hs/Tv, which is R ln K at Tv. -/
theorem r_ln_k_about_reference_temperature (th Tv Hs Ss : ℝ) (hth : 0 < th) (hTv : 0 < Tv) :
    (-(Hs - th * Ss)) / th + Hs * (1 / th - 1 / Tv) = Ss - Hs / Tv := by
  field_simp
  ring

/-- Multiplying the bracket in the variance of the fitted R ln K by Tv² gives Tv² + (Tv − th)²/et². This is the expression for W times the variance of the fitted Gibbs energy. -/
theorem gibbs_variance_as_parabola_in_temperature (th Tv et : ℝ) (hth : 0 < th) (hTv : 0 < Tv) (het : 0 < et) :
    Tv ^ 2 * (1 + (1 / Tv - 1 / th) ^ 2 / (et / th) ^ 2) = Tv ^ 2 + (Tv - th) ^ 2 / et ^ 2 := by
  field_simp
  ring

/-- The parabola Tv² + (Tv − th)²/et², which is W times the variance of the fitted Gibbs energy, equals (1 + et²)/et² times the squared distance of Tv from th/(1 + et²), plus the constant th²/(1 + et²). -/
theorem gibbs_variance_vertex_form (th Tv et : ℝ) (hth : 0 < th) (hTv : 0 < Tv) (het : 0 < et) :
    Tv ^ 2 + (Tv - th) ^ 2 / et ^ 2 = (1 + et ^ 2) / et ^ 2 * (Tv - th / (1 + et ^ 2)) ^ 2 + th ^ 2 / (1 + et ^ 2) := by
  field_simp
  ring

/-- The product (1/Ta − xa)(xa − 1/Tb), formed from the differences between a reading's reciprocal temperature and those of the ends of the range, equals ((Ta + Tb)·xa − 1)/(Ta·Tb) − xa². -/
theorem reciprocal_temperature_range_product_expansion (xa Ta Tb : ℝ) (hxa : 0 < xa) (hTa : 0 < Ta) (hTb : 0 < Tb) :
    (1 / Ta - xa) * (xa - 1 / Tb) = ((Ta + Tb) * xa - 1) / (Ta * Tb) - xa ^ 2 := by
  field_simp
  ring

/-- The expression th²·((Ta + Tb)/th − 1)/(Ta·Tb), which serves as an upper bound on 1 + et², equals (Tm² − (th − Tm)²)/(Ta·Tb), where Tm = (Ta + Tb)/2 is the midpoint of the temperature range. -/
theorem spread_bound_completed_square (th Ta Tb : ℝ) (hth : 0 < th) (hTa : 0 < Ta) (hTb : 0 < Tb) :
    th ^ 2 * ((Ta + Tb) / th - 1) / (Ta * Tb) = (((Ta + Tb) / 2) ^ 2 - (th - (Ta + Tb) / 2) ^ 2) / (Ta * Tb) := by
  field_simp
  ring

/-- The squared ratio of the arithmetic to the geometric mean of the end temperatures Ta and Tb exceeds 1 by (Tb − Ta)²/(4·Ta·Tb). -/
theorem squared_arithmetic_to_geometric_mean_ratio_minus_one (Ta Tb : ℝ) (hTa : 0 < Ta) (hTb : 0 < Tb) :
    ((Ta + Tb) / 2) ^ 2 / (Ta * Tb) - 1 = (Tb - Ta) ^ 2 / (4 * Ta * Tb) := by
  field_simp
  ring

end MinimumUncertaintyOfAFittedGibbs
